import Mathlib

/-!
# Steady ozone flux through a water film in which ozone decays

A stagnant water film of thickness d covers a flat wafer. In the steady state, dilute ozone diffuses through it by Fick's law with constant coefficient Ds and decays with first-order rate constant ks. The outer face is held at concentration cs. Write p = d·√(ks/Ds) for the thickness in decay lengths, and w for the velocity √(ks·Ds).

The theorems take the following fluxes as given. A perfectly absorbing wafer receives J = cs·w/sinh p, with slow-decay asymptote J₀ = Ds·cs/d and fast-decay asymptote J∞ = 2·cs·w·exp(−p), so J∞/J₀ = 2p·exp(−p). A wafer whose uptake is the velocity vs times the concentration at its surface receives cs/(cosh p/vs + sinh p/w).
-/

open Real

namespace SteadyOzoneFluxThroughAWater

/-- The local exponent d·∂(ln J)/∂d of the flux into a perfect absorber with respect to film thickness, at fixed Ds, ks and cs, equals −1 − g. Here g = p/tanh p − 1 and p = d·√(ks/Ds). -/
theorem flux_scaling_exponent_in_thickness (d Ds ks cs : ℝ) (hd : 0 < d) (hDs : 0 < Ds) (hks : 0 < ks) (hcs : 0 < cs) :
    d * deriv (fun d ↦ log (cs * √(ks * Ds) / sinh (d * √(ks / Ds)))) d = (-1) - (d * √(ks / Ds) / tanh (d * √(ks / Ds)) - 1) := by
  have hder : HasDerivAt (fun d ↦ log (cs * √(ks * Ds) / sinh (d * √(ks / Ds)))) _ d :=
    ((hasDerivAt_const _ (cs * √(ks * Ds))).fun_div ((hasDerivAt_id' _).mul_const (√(ks / Ds))).sinh (by positivity)).log (by positivity)
  rw [hder.deriv]
  simp only [Real.sinh_eq, Real.cosh_eq, Real.tanh_eq_sinh_div_cosh]
  field_simp
  ring

/-- For p > 0, the ratio 2p·exp(−p) of the fast-decay to the slow-decay asymptote has the derivative 2(1 − p)·exp(−p) with respect to p. -/
theorem derivative_of_flux_asymptote_ratio (p : ℝ) (hp : 0 < p) :
    deriv (fun p ↦ 2 * p * exp (-p)) p = 2 * (1 - p) * exp (-p) := by
  have hder : HasDerivAt (fun p ↦ 2 * p * exp (-p)) _ p :=
    ((hasDerivAt_id' _).const_mul 2).fun_mul (hasDerivAt_id' _).fun_neg.exp
  rw [hder.deriv]
  ring

/-- The flux cs/(cosh p/vs + sinh p/w) into a wafer with uptake velocity vs equals the slow-uptake form vs·cs/cosh p divided by 1 + vs·tanh p/w. -/
theorem finite_uptake_flux_factorization (cs vs p w : ℝ) (hcs : 0 < cs) (hvs : 0 < vs) (hp : 0 < p) (hw : 0 < w) :
    cs / (cosh p / vs + sinh p / w) = vs * cs / cosh p / (1 + vs * tanh p / w) := by
  rw [Real.tanh_eq_sinh_div_cosh]
  field_simp

end SteadyOzoneFluxThroughAWater
